import Mathlib

/-!
# Wiener bounds and trial-field energies of two-phase layers and square columns

Two linear, lossless phases with volume fractions f and g = 1 − f and relative permittivities e1 and e2 form flat layers. The Wiener bounds are lo = 1/(f/e1 + g/e2) and up = f·e1 + g·e2, and hh is g·e1 + f·e2. A trial field normal to the layers is 1+g·t in phase 1 and 1−f·t in phase 2, relative to its average; W is the mean of permittivity times its square. A trial displacement along the layers is likewise 1+g·s and 1−f·s; U is the mean of its square over permittivity. The true fields have t = ts = −(e1−e2)/hh and s = ss = (e1−e2)/up. In a separate structure of square columns, the permittivity is p(x)·q(y), with p1, p2 and q1, q2 each filling half a period; hp is the mean of 1/p.
-/

open Real

namespace WienerBoundsAndTrialFieldEnergies

/-- The difference between the upper and lower Wiener bounds of a two-phase composite equals f·g·(e1 − e2)²/hh. -/
theorem wiener_interval_width (f e1 e2 g hh lo up : ℝ) (hf : 0 < f) (he1 : 0 < e1) (he2 : 0 < e2)
    (hne : f / e1 + g / e2 ≠ 0) (hne1 : hh ≠ 0) (eg : g = 1 - f) (ehh : hh = g * e1 + f * e2)
    (elo : lo = 1 / (f / e1 + g / e2)) (eup : up = f * e1 + g * e2) :
    up - lo = f * g * (e1 - e2) ^ 2 / hh := by
  subst eup elo ehh eg
  grind

/-- For positive t, the energy average W of the trial field normal to the layers equals the upper bound plus a term linear in t and a term quadratic in t, with the coefficients given. -/
theorem normal_field_energy_expanded_about_uniform_field (f e1 e2 t g W hh up : ℝ) (hf : 0 < f) (he1 : 0 < e1) (he2 : 0 < e2) (ht : 0 < t)
    (eg : g = 1 - f) (eW : W = f * e1 * (1 + g * t) ^ 2 + g * e2 * (1 - f * t) ^ 2)
    (ehh : hh = g * e1 + f * e2) (eup : up = f * e1 + g * e2) :
    W = up + 2 * f * g * (e1 - e2) * t + f * g * hh * t ^ 2 := by
  subst eup ehh eW eg
  ring

/-- For positive t, the energy average W of the trial field normal to the layers equals the lower bound plus f·g·hh times the square of t − ts. -/
theorem normal_field_energy_as_lower_bound_plus_square (f e1 e2 t g W hh lo ts : ℝ) (hf : 0 < f) (he1 : 0 < e1) (he2 : 0 < e2) (ht : 0 < t)
    (hne : f / e1 + g / e2 ≠ 0) (hne1 : hh ≠ 0) (eg : g = 1 - f)
    (eW : W = f * e1 * (1 + g * t) ^ 2 + g * e2 * (1 - f * t) ^ 2)
    (ehh : hh = g * e1 + f * e2) (elo : lo = 1 / (f / e1 + g / e2))
    (ets : ts = (-(e1 - e2)) / hh) :
    W = lo + f * g * hh * (t - ts) ^ 2 := by
  subst ets elo ehh eW eg
  grind

/-- For positive s, the energy average U of the trial displacement along the layers equals the reciprocal of the upper bound plus a constant multiple of the square of s − ss. -/
theorem parallel_displacement_energy_as_inverse_upper_bound_plus_square (f e1 e2 s g U up ss : ℝ) (hf : 0 < f) (he1 : 0 < e1) (he2 : 0 < e2) (hs : 0 < s)
    (hne : up ≠ 0) (eg : g = 1 - f)
    (eU : U = f * (1 + g * s) ^ 2 / e1 + g * (1 - f * s) ^ 2 / e2)
    (eup : up = f * e1 + g * e2) (ess : ss = (e1 - e2) / up) :
    U = 1 / up + f * g * (g / e1 + f / e2) * (s - ss) ^ 2 := by
  subst ess eup eU eg
  field_simp
  ring

/-- For the field 1/(p·hp) along x in the square columns, the mean of permittivity times field squared equals (q1 + q2)·p1·p2/(p1 + p2), the effective permittivity along x. -/
theorem column_field_energy_eq_permittivity_along_x (p1 p2 q1 q2 hp : ℝ) (hp1 : 0 < p1) (hp2 : 0 < p2) (hq1 : 0 < q1) (hq2 : 0 < q2)
    (ehp : hp = (1 / p1 + 1 / p2) / 2) :
    (p1 * (q1 + q2) / (p1 * hp) ^ 2 + p2 * (q1 + q2) / (p2 * hp) ^ 2) / 4 = (q1 + q2) * p1 * p2 / (p1 + p2) := by
  subst ehp
  field_simp
  ring

end WienerBoundsAndTrialFieldEnergies
